import Mathlib

/-!
# Damped gyration of a magnetic vortex core

The core of a magnetic vortex in a thin disc is displaced slightly from the disc centre and moves in the plane with no current or applied field. Three forces on it add up to zero (Thiele equation): the gyroscopic force Gs ẑ × velocity, the drag −ad × velocity and the restoring force −kk × displacement. Gs is the signed z component of the gyrovector, ad the drag coefficient, kk the stiffness, and Nn = Gs² + ad².

X and Y are the core's coordinates at time t, measured from the disc centre and divided by the initial displacement, which lies along +x:
X = exp(−kk·ad·t/Nn) · cos(−Gs·kk·t/Nn),
Y = exp(−kk·ad·t/Nn) · sin(−Gs·kk·t/Nn).
Xt and Yt are their values at the time t considered.
-/

open Real

namespace DampedGyrationOfAMagneticVortex

/-- The damped spiral motion X, Y of the vortex core satisfies the x component of the Thiele equation, −Gs·dY/dt − ad·dX/dt = kk·X. -/
theorem damped_gyration_satisfies_thiele_x (t kk ad Gs Nn Xt : ℝ) (ht : 0 < t) (hkk : 0 < kk) (had : 0 < ad) (hne : Nn ≠ 0)
    (hne1 : Gs ^ 2 + ad ^ 2 ≠ 0) (eNn : Nn = Gs ^ 2 + ad ^ 2)
    (eXt : Xt = exp ((-kk) * ad / Nn * t) * cos ((-Gs) * kk / Nn * t)) :
    (-Gs) * deriv (fun t ↦ exp ((-kk) * ad / (Gs ^ 2 + ad ^ 2) * t) * sin ((-Gs) * kk / (Gs ^ 2 + ad ^ 2) * t)) t - ad * deriv (fun t ↦ exp ((-kk) * ad / (Gs ^ 2 + ad ^ 2) * t) * cos ((-Gs) * kk / (Gs ^ 2 + ad ^ 2) * t)) t = kk * Xt := by
  subst eXt eNn
  have hder1 : HasDerivAt (fun t ↦ exp ((-kk) * ad / (Gs ^ 2 + ad ^ 2) * t) * sin ((-Gs) * kk / (Gs ^ 2 + ad ^ 2) * t)) _ t :=
    ((hasDerivAt_id' _).const_mul ((-kk) * ad / (Gs ^ 2 + ad ^ 2))).exp.fun_mul ((hasDerivAt_id' _).const_mul ((-Gs) * kk / (Gs ^ 2 + ad ^ 2))).sin
  have hder2 : HasDerivAt (fun t ↦ exp ((-kk) * ad / (Gs ^ 2 + ad ^ 2) * t) * cos ((-Gs) * kk / (Gs ^ 2 + ad ^ 2) * t)) _ t :=
    ((hasDerivAt_id' _).const_mul ((-kk) * ad / (Gs ^ 2 + ad ^ 2))).exp.fun_mul ((hasDerivAt_id' _).const_mul ((-Gs) * kk / (Gs ^ 2 + ad ^ 2))).cos
  rw [hder1.deriv, hder2.deriv]
  field_simp
  ring

/-- The same spiral motion satisfies the y component of the Thiele equation, Gs·dX/dt − ad·dY/dt = kk·Y. -/
theorem damped_gyration_satisfies_thiele_y (t kk ad Gs Nn Yt : ℝ) (ht : 0 < t) (hkk : 0 < kk) (had : 0 < ad) (hne : Nn ≠ 0)
    (hne1 : Gs ^ 2 + ad ^ 2 ≠ 0) (eNn : Nn = Gs ^ 2 + ad ^ 2)
    (eYt : Yt = exp ((-kk) * ad / Nn * t) * sin ((-Gs) * kk / Nn * t)) :
    Gs * deriv (fun t ↦ exp ((-kk) * ad / (Gs ^ 2 + ad ^ 2) * t) * cos ((-Gs) * kk / (Gs ^ 2 + ad ^ 2) * t)) t - ad * deriv (fun t ↦ exp ((-kk) * ad / (Gs ^ 2 + ad ^ 2) * t) * sin ((-Gs) * kk / (Gs ^ 2 + ad ^ 2) * t)) t = kk * Yt := by
  subst eYt eNn
  have hder1 : HasDerivAt (fun t ↦ exp ((-kk) * ad / (Gs ^ 2 + ad ^ 2) * t) * cos ((-Gs) * kk / (Gs ^ 2 + ad ^ 2) * t)) _ t :=
    ((hasDerivAt_id' _).const_mul ((-kk) * ad / (Gs ^ 2 + ad ^ 2))).exp.fun_mul ((hasDerivAt_id' _).const_mul ((-Gs) * kk / (Gs ^ 2 + ad ^ 2))).cos
  have hder2 : HasDerivAt (fun t ↦ exp ((-kk) * ad / (Gs ^ 2 + ad ^ 2) * t) * sin ((-Gs) * kk / (Gs ^ 2 + ad ^ 2) * t)) _ t :=
    ((hasDerivAt_id' _).const_mul ((-kk) * ad / (Gs ^ 2 + ad ^ 2))).exp.fun_mul ((hasDerivAt_id' _).const_mul ((-Gs) * kk / (Gs ^ 2 + ad ^ 2))).sin
  rw [hder1.deriv, hder2.deriv]
  field_simp
  ring

end DampedGyrationOfAMagneticVortex
